import Mathlib

/-!
# Two-layer model of flow between a showerhead and a wafer

Gas enters uniformly through a showerhead and spreads radially above a parallel wafer. The flow is steady, axisymmetric and without swirl, with constant density and viscosity; both surfaces are infinitely wide, with no tangential velocity, and the wafer takes up no net gas.

The height above the wafer is s, and the wall-layer thickness is dl, both divided by the gap height. The downward speed divided by its value at the showerhead is Fin in the wall layer (s ≤ dl) and Fout in the outer layer (s ≥ dl). The model takes its third derivative in s as a negative constant in the wall layer and zero in the outer layer. Fcr is this speed ratio in the creeping limit. Gin and Gout are the wall-layer and outer-layer parts of the unit-step profile: the same profile rescaled so that its third derivative in the wall layer is −1.
-/

open Real

namespace TwoLayerModelOfFlowBetween

/-- At the layer boundary s = dl, the wall-layer and outer-layer formulas give the same downward speed. -/
theorem speed_continuous_at_layer_boundary (dl : ℝ) (hdl : 0 < dl) (hne : 3 - 2 * dl ≠ 0) :
    (3 * (2 - dl) * dl ^ 2 / dl - 2 * dl ^ 3 / dl ^ 2) / (3 - 2 * dl) = 1 - 3 * (1 - dl) ^ 2 / (3 - 2 * dl) := by
  field_simp
  ring

/-- When the wall layer fills the whole gap (dl = 1), its speed profile is the creeping profile 3s² − 2s³. -/
theorem full_gap_wall_layer_has_creeping_profile (s Fcr : ℝ) (hs : 0 < s) (eFcr : Fcr = 3 * s ^ 2 - 2 * s ^ 3) :
    (3 * (2 - 1) * s ^ 2 / 1 - 2 * s ^ 3 / 1 ^ 2) / (3 - 2 * 1) = Fcr := by
  subst eFcr
  ring

/-- In the wall layer, the unit-step profile equals the speed ratio Fin times dl²(3 − 2dl)/12. -/
theorem unit_step_profile_in_wall_layer (s dl Fin Gin : ℝ) (hs : 0 < s) (hdl : 0 < dl) (hne : 3 - 2 * dl ≠ 0)
    (eFin : Fin = (3 * (2 - dl) * s ^ 2 / dl - 2 * s ^ 3 / dl ^ 2) / (3 - 2 * dl))
    (eGin : Gin = (3 * (2 - dl) * dl * s ^ 2 - 2 * s ^ 3) / 12) :
    Gin = Fin * dl ^ 2 * (3 - 2 * dl) / 12 := by
  subst eGin eFin
  field_simp

/-- In the outer layer, the unit-step profile equals the speed ratio Fout times the factor dl²(3 − 2dl)/12. -/
theorem unit_step_profile_in_outer_layer (s dl Fout Gout : ℝ) (hs : 0 < s) (hdl : 0 < dl) (hne : 3 - 2 * dl ≠ 0)
    (eFout : Fout = 1 - 3 * (1 - s) ^ 2 / (3 - 2 * dl))
    (eGout : Gout = dl ^ 2 * (3 - 2 * dl - 3 * (1 - s) ^ 2) / 12) :
    Gout = Fout * dl ^ 2 * (3 - 2 * dl) / 12 := by
  subst eGout eFout
  grind

end TwoLayerModelOfFlowBetween
